import Mathlib

/-!
# Solder joints between copper pillars: volume, bridging limit and equilibrium slope

An axisymmetric joint of molten solder connects two coaxial copper pillars of radius a across a gap h and is pinned at their rims. Neighbouring joints have axis distance p. The bulge b is the largest radius minus a.

In the parabolic model, the radius at height z from the midplane is prescribed as a+b(1−4z²/h²), giving the volume Vb = πh(a²+4ab/3+8b²/15). Equal neighbours first touch at b = p/2−a. Unequal neighbours have bulges bk+d and bk−d, with mean bk.

The last five theorems instead concern a single bulge in capillary equilibrium without gravity. The integrated Young–Laplace law, taken as given, yields the equilibrium cosine cpsi = [R(rr²−a²)+q·a(R²−rr²)]/[rr(R²−a²)], where R = a+b. This is the cosine of the angle between the profile's tangent and the axis where the profile has radius rr; q is that cosine at the rim.
-/

open Real

namespace SolderJointsBetweenCopperPillarsVolume

/-- At the upper face, z = h/2, the parabolic profile has the pillar radius a. -/
theorem parabolic_profile_meets_upper_rim (a b h : ℝ) (ha : 0 < a) (hb : 0 < b) (hh : 0 < h) :
    a + b * (1 - 4 * (h / 2) ^ 2 / h ^ 2) = a := by
  field_simp
  ring

/-- At the lower face, z = −h/2, the parabolic profile has the pillar radius a. -/
theorem parabolic_profile_meets_lower_rim (a b h : ℝ) (ha : 0 < a) (hb : 0 < b) (hh : 0 < h) :
    a + b * (1 - 4 * ((-h) / 2) ^ 2 / h ^ 2) = a := by
  field_simp
  ring

/-- The volume of the parabolic joint exceeds that of the cylinder between the faces by the circumference 2π(a + 2b/5) times the area 2bh/3. -/
theorem excess_volume_in_pappus_form (a b h Vb : ℝ) (ha : 0 < a) (hb : 0 < b) (hh : 0 < h)
    (eVb : Vb = π * h * (a ^ 2 + 4 * a * b / 3 + 8 * b ^ 2 / 15)) :
    Vb - π * a ^ 2 * h = 2 * π * (a + 2 * b / 5) * (2 * b * h / 3) := by
  subst eVb
  ring

/-- At fixed pillar radius and gap, the derivative of the parabolic joint's volume with respect to the bulge is πh(4a/3 + 16b/15). -/
theorem derivative_of_volume_with_respect_to_bulge (a b h : ℝ) (ha : 0 < a) (hb : 0 < b) (hh : 0 < h) :
    deriv (fun b ↦ π * h * (a ^ 2 + 4 * a * b / 3 + 8 * b ^ 2 / 15)) b = π * h * (4 * a / 3 + 16 * b / 15) := by
  have hder : HasDerivAt (fun b ↦ π * h * (a ^ 2 + 4 * a * b / 3 + 8 * b ^ 2 / 15)) _ b :=
    (((((hasDerivAt_id' _).const_mul (4 * a)).div_const 3).const_add (a ^ 2)).fun_add ((((hasDerivAt_id' _).fun_pow 2).const_mul 8).div_const 15)).const_mul (π * h)
  rw [hder.deriv]
  ring

/-- The fill ratio v = Vb/(πa²h) of the parabolic joint satisfies 30v − 5 = (5 + 4b/a)². -/
theorem fill_ratio_completed_square (a b h Vb : ℝ) (ha : 0 < a) (hb : 0 < b) (hh : 0 < h)
    (eVb : Vb = π * h * (a ^ 2 + 4 * a * b / 3 + 8 * b ^ 2 / 15)) :
    30 * Vb / (π * a ^ 2 * h) - 5 = (5 + 4 * b / a) ^ 2 := by
  subst eVb
  field_simp
  ring

/-- At the contact bulge p/2 − a, the volume of the parabolic joint divided by the cylinder volume πa²h is [3 + 2(p/a) + 2(p/a)²]/15. -/
theorem fill_ratio_at_first_contact (a h p : ℝ) (ha : 0 < a) (hh : 0 < h) (hp : 0 < p) :
    π * h * (a ^ 2 + 4 * a * (p / 2 - a) / 3 + 8 * (p / 2 - a) ^ 2 / 15) / (π * a ^ 2 * h) = (3 + 2 * (p / a) + 2 * (p / a) ^ 2) / 15 := by
  field_simp
  ring

/-- The mean volume of two parabolic joints with bulges bk + d and bk − d exceeds the volume at the mean bulge bk by 8πhd²/15. -/
theorem mean_volume_of_unequal_joints (a h d bk : ℝ) (ha : 0 < a) (hh : 0 < h) (hd : 0 < d) (hbk : 0 < bk) :
    (π * h * (a ^ 2 + 4 * a * (bk + d) / 3 + 8 * (bk + d) ^ 2 / 15) + π * h * (a ^ 2 + 4 * a * (bk - d) / 3 + 8 * (bk - d) ^ 2 / 15)) / 2 = π * h * (a ^ 2 + 4 * a * bk / 3 + 8 * bk ^ 2 / 15) + 8 * π * h * d ^ 2 / 15 := by
  ring

/-- At the largest radius, a + b, the expression for the equilibrium cosine equals 1. -/
theorem equilibrium_cosine_is_one_at_largest_radius (a b q : ℝ) (ha : 0 < a) (hb : 0 < b) (hq : 0 < q)
    (hne : (a + b) * ((a + b) ^ 2 - a ^ 2) ≠ 0) :
    ((a + b) * ((a + b) ^ 2 - a ^ 2) + q * a * ((a + b) ^ 2 - (a + b) ^ 2)) / ((a + b) * ((a + b) ^ 2 - a ^ 2)) = 1 := by
  grind

/-- At the pillar radius a, the expression for the equilibrium cosine equals q. -/
theorem equilibrium_cosine_at_rim (a b q : ℝ) (ha : 0 < a) (hb : 0 < b) (hq : 0 < q) (hne : a * ((a + b) ^ 2 - a ^ 2) ≠ 0) :
    ((a + b) * (a ^ 2 - a ^ 2) + q * a * ((a + b) ^ 2 - a ^ 2)) / (a * ((a + b) ^ 2 - a ^ 2)) = q := by
  grind

/-- With q set to zero, the expression for the equilibrium cosine is the product of (rr − a)/b and (a + b)(rr + a)/[rr(2a + b)]. -/
theorem equilibrium_cosine_without_rim_term_factorized (a b rr : ℝ) (ha : 0 < a) (hb : 0 < b) (hrr : 0 < rr)
    (hne : rr * ((a + b) ^ 2 - a ^ 2) ≠ 0) :
    ((a + b) * (rr ^ 2 - a ^ 2) + 0 * a * ((a + b) ^ 2 - rr ^ 2)) / (rr * ((a + b) ^ 2 - a ^ 2)) = (rr - a) / b * (a + b) * (rr + a) / (rr * (2 * a + b)) := by
  grind

/-- With q set to zero, the expression for the equilibrium cosine minus the scaled radial position (rr − a)/b equals (rr − a)·a·(a + b − rr)/[b·rr·(2a + b)]. -/
theorem equilibrium_cosine_without_rim_term_minus_scaled_radius (a b rr : ℝ) (ha : 0 < a) (hb : 0 < b) (hrr : 0 < rr)
    (hne : rr * ((a + b) ^ 2 - a ^ 2) ≠ 0) :
    ((a + b) * (rr ^ 2 - a ^ 2) + 0 * a * ((a + b) ^ 2 - rr ^ 2)) / (rr * ((a + b) ^ 2 - a ^ 2)) - (rr - a) / b = (rr - a) * a * (a + b - rr) / (b * rr * (2 * a + b)) := by
  grind

/-- One minus the equilibrium cosine equals R − rr times [rr·R + a² − q·a(R + rr)]/[rr(R² − a²)], where R = a + b is the largest radius. -/
theorem one_minus_equilibrium_cosine_factorized (a b rr q cpsi : ℝ) (ha : 0 < a) (hb : 0 < b) (hrr : 0 < rr) (hq : 0 < q)
    (hne : rr * ((a + b) ^ 2 - a ^ 2) ≠ 0)
    (ecpsi : cpsi = ((a + b) * (rr ^ 2 - a ^ 2) + q * a * ((a + b) ^ 2 - rr ^ 2)) / (rr * ((a + b) ^ 2 - a ^ 2))) :
    1 - cpsi = (a + b - rr) * (rr * (a + b) + a ^ 2 - q * a * (a + b + rr)) / (rr * ((a + b) ^ 2 - a ^ 2)) := by
  subst ecpsi
  grind

end SolderJointsBetweenCopperPillarsVolume
